import Mathlib

/-!
# Plug-flow survival of atoms in a tube with reaction-limited wall recombination

An ideal carrier gas at uniform temperature and pressure carries dilute atoms in steady laminar flow through a circular tube of radius Rs and length Ls. Atoms are lost only at the wall, with recombination probability gs ≪ 1 per collision. The loss is reaction-limited and convection dominates axial transport, so the atom density is taken as uniform over each cross-section (plug flow).

Here vs is the atoms' mean thermal speed, Ds their diffusion coefficient, Qs the volumetric gas flow, us = Qs/(π·Rs²) the mean flow velocity and z the distance from the inlet. The wall coefficient kk is the net atom flux into the wall divided by the density there; for small gs it is gs·vs/4. For a slightly drifting Maxwell distribution, the incident flux per unit density is vs/4 + kk/2. The surviving fraction is exp(−X), where X is the loss exponent.
-/

open Real

namespace PlugFlowSurvivalOfAtomsIn

/-- The wall coefficient kk = gs·vs/(4(1 − gs/2)) satisfies the flux balance at the wall: gs times the incident flux per unit density, vs/4 + kk/2, equals kk. -/
theorem wall_coefficient_satisfies_flux_balance (vs gs : ℝ) (hvs : 0 < vs) (hgs : 0 < gs) (hne : 4 * (1 - gs / 2) ≠ 0) :
    gs * (vs / 4 + gs * vs / (4 * (1 - gs / 2)) / 2) = gs * vs / (4 * (1 - gs / 2)) := by
  grind

/-- The relative atom flow W(z) = exp(−gs·vs·2π·Rs·z/(4·Qs)) satisfies the plug-flow balance Qs·dW/dz = −2π·Rs·(gs·vs/4)·W for z > 0. -/
theorem exponential_decay_satisfies_plug_flow_balance (vs Rs Qs z gs : ℝ) (hvs : 0 < vs) (hRs : 0 < Rs) (hQs : 0 < Qs) (hz : 0 < z)
    (hgs : 0 < gs) :
    Qs * deriv (fun z ↦ exp ((-gs) * vs * 2 * π * Rs * z / (4 * Qs))) z = (-2) * π * Rs * (gs * vs / 4) * exp ((-gs) * vs * 2 * π * Rs * z / (4 * Qs)) := by
  have hder : HasDerivAt (fun z ↦ exp ((-gs) * vs * 2 * π * Rs * z / (4 * Qs))) _ z :=
    (((hasDerivAt_id' _).const_mul ((-gs) * vs * 2 * π * Rs)).div_const (4 * Qs)).exp
  rw [hder.deriv]
  field_simp

/-- The loss rate gs·vs/(2·Rs) times the residence time π·Rs²·Ls/Qs equals the loss exponent gs·vs·A/(4·Qs), where A = 2π·Rs·Ls is the wall area. -/
theorem loss_rate_times_residence_time_eq_loss_exponent (vs Rs Ls Qs gs : ℝ) (hvs : 0 < vs) (hRs : 0 < Rs) (hLs : 0 < Ls) (hQs : 0 < Qs)
    (hgs : 0 < gs) :
    gs * vs / (2 * Rs) * (π * Rs ^ 2 * Ls / Qs) = gs * vs * 2 * π * Rs * Ls / (4 * Qs) := by
  field_simp
  ring

/-- With the volumetric flow written as Qs = π·Rs²·us, the loss exponent π·gs·vs·Rs·Ls/(2·Qs) equals gs·vs·Ls/(2·us·Rs), which is inversely proportional to the radius at fixed mean velocity. -/
theorem loss_exponent_in_terms_of_mean_velocity (vs Rs Ls us gs : ℝ) (hvs : 0 < vs) (hRs : 0 < Rs) (hLs : 0 < Ls) (hus : 0 < us)
    (hgs : 0 < gs) :
    π * gs * vs * Rs * Ls / (2 * (π * Rs ^ 2 * us)) = gs * vs * Ls / (2 * us * Rs) := by
  field_simp

/-- For the plug-flow decay constant κ = 2·kk/(us·Rs), the ratio Ds·κ/us of diffusive to convective axial transport equals 2·Da/Pe², with the Damköhler number Da = kk·Rs/Ds and the Péclet number Pe = us·Rs/Ds. -/
theorem axial_diffusion_ratio_eq_two_damkoehler_div_peclet_sq (Rs kk us Ds : ℝ) (hRs : 0 < Rs) (hkk : 0 < kk) (hus : 0 < us) (hDs : 0 < Ds) :
    Ds * (2 * kk / (us * Rs)) / us = 2 * (kk * Rs / Ds) / (us * Rs / Ds) ^ 2 := by
  field_simp

end PlugFlowSurvivalOfAtomsIn
